import Mathlib

/-!
# Surface energies and thin films of a pair-bonded fcc crystal

Molecules sit on an fcc lattice and are held together by pair bonds between first and second neighbours only; farther pairs are dropped. Energies are static, and the molecules keep their bulk positions when the crystal is cut. Each of the two faces made by a cut carries half the energy of the broken bonds. A surface cell holds one molecule of each layer.

Bond energies are in units of the first-neighbour bond energy, and areas in units of the squared nearest-neighbour distance.

q is the second-neighbour bond energy divided by the first-neighbour bond energy. u is the number of layers in a free (111) film. sq is the surface energy of one (111) face per surface cell, divided by the bulk cohesive energy per molecule.
-/

open Real

namespace SurfaceEnergiesAndThinFilmsOf

/-- The surface energy of the (111) face divided by that of the (100) face, each counted as cut bond energy per cell area, is √3 (1 + q) / (2 + q). -/
theorem surface_energy_ratio_111_to_100 (q : ℝ) (hq : 0 < q) :
    (3 + 3 * q) / (√3 / 2) / (4 + 2 * q) = √3 * (1 + q) / (2 + q) := by
  field_simp
  rw [Real.sq_sqrt (by positivity)]
  ring

/-- The bond energy per surface cell of a (111) film, summed within its u layers and across its u − 1 gaps between layers, equals the cohesive energy of u bulk molecules times 1 − 2 sq / u. -/
theorem film_111_cohesive_energy (q u sq : ℝ) (hq : 0 < q) (hu : 0 < u) (esq : sq = (1 + q) / (4 + 2 * q)) :
    3 * u + (u - 1) * (3 + 3 * q) = u * (6 + 3 * q) * (1 - 2 * sq / u) := by
  subst esq
  field_simp
  ring

/-- The fraction 1 − 2 sq of the bulk cohesive energy that a single (111) layer keeps equals 1 / (2 + q). -/
theorem single_layer_111_cohesive_fraction (q sq : ℝ) (hq : 0 < q) (esq : sq = (1 + q) / (4 + 2 * q)) :
    1 - 2 * sq = 1 / (2 + q) := by
  subst esq
  field_simp
  ring

/-- The bond energy per molecule of a single (100) layer exceeds the value 1 − 2/3 of the bulk cohesive energy by q, the energy of one second-neighbour bond. -/
theorem single_layer_100_excess_over_film_formula (q : ℝ) (hq : 0 < q) :
    2 + 2 * q - (6 + 3 * q) * (1 - 2 / 3) = q := by
  ring

end SurfaceEnergiesAndThinFilmsOf
